import Mathlib

/-!
# Removal of an oxide film from silicon by voids growing at constant speed

An oxide film on silicon, of thickness dd and with NN SiO₂ units per unit volume, is removed at the edges of voids by Si + SiO₂ → 2 SiO(g), at a constant rate of qq units per unit edge length and time. The voids start with zero radius at time tt = 0 from independent, uniformly random centres, nn per unit area. Their edges advance at the speed vv = qq/(NN·dd), so an isolated void has radius vv·tt. A point stays covered if no centre lies within that distance. The mean covered fraction is then θ = exp(−π·nn·vv²·tt²) = exp(−(tt/ta)²), with the time scale ta = 1/(vv·√(π·nn)), and the mean edge length per unit area is ℓ = 2π·nn·vv·tt·θ. These expressions for θ and ℓ are taken as given. All variables are positive.
-/

open Real

namespace RemovalOfAnOxideFilmFrom

/-- For a circular void of radius r = qq·tt/(NN·dd), NN·dd times the growth rate of its area πr² equals qq times its circumference 2πr. -/
theorem constant_speed_void_satisfies_mass_balance (qq NN dd tt : ℝ) (hqq : 0 < qq) (hNN : 0 < NN) (hdd : 0 < dd) (htt : 0 < tt) :
    NN * dd * deriv (fun tt ↦ π * (qq * tt / (NN * dd)) ^ 2) tt = qq * 2 * π * (qq * tt / (NN * dd)) := by
  have hder : HasDerivAt (fun tt ↦ π * (qq * tt / (NN * dd)) ^ 2) _ tt :=
    ((((hasDerivAt_id' _).const_mul qq).div_const (NN * dd)).fun_pow 2).const_mul π
  rw [hder.deriv]
  grind

/-- The time derivative of the covered fraction θ = exp(−π·nn·vv²·tt²) equals −vv times the edge length per unit area ℓ = 2π·nn·vv·tt·θ. -/
theorem coverage_rate_eq_neg_speed_mul_edge_length (nn tt vv : ℝ) (hnn : 0 < nn) (htt : 0 < tt) (hvv : 0 < vv) :
    deriv (fun tt ↦ exp ((-π) * nn * vv ^ 2 * tt ^ 2)) tt = (-vv) * 2 * π * nn * vv * tt * exp ((-π) * nn * vv ^ 2 * tt ^ 2) := by
  have hder : HasDerivAt (fun tt ↦ exp ((-π) * nn * vv ^ 2 * tt ^ 2)) _ tt :=
    (((hasDerivAt_id' _).fun_pow 2).const_mul ((-π) * nn * vv ^ 2)).exp
  rw [hder.deriv]
  ring

/-- The time tt multiplied by the time derivative of ln(π·nn·vv²·tt²) equals 2. That is, ln(−ln θ) has slope 2 against the logarithm of time. -/
theorem double_log_coverage_slope_eq_two (nn tt vv : ℝ) (hnn : 0 < nn) (htt : 0 < tt) (hvv : 0 < vv) :
    tt * deriv (fun tt ↦ log (π * nn * vv ^ 2 * tt ^ 2)) tt = 2 := by
  have hder : HasDerivAt (fun tt ↦ log (π * nn * vv ^ 2 * tt ^ 2)) _ tt :=
    (((hasDerivAt_id' _).fun_pow 2).const_mul (π * nn * vv ^ 2)).log (by positivity)
  rw [hder.deriv]
  field_simp
  ring

/-- For θ = exp(−(tt/ta)²), the SiO flux, taken as −2·NN·dd times the time derivative of θ (two molecules per SiO₂ unit removed), equals (4·NN·dd/ta)·(tt/ta)·exp(−(tt/ta)²). -/
theorem sio_flux_from_coverage_rate (NN dd tt ta : ℝ) (hNN : 0 < NN) (hdd : 0 < dd) (htt : 0 < tt) (hta : 0 < ta) :
    (-2) * NN * dd * deriv (fun tt ↦ exp (-(tt / ta) ^ 2)) tt = 4 * NN * dd / ta * (tt / ta) * exp (-(tt / ta) ^ 2) := by
  have hder : HasDerivAt (fun tt ↦ exp (-(tt / ta) ^ 2)) _ tt :=
    (((hasDerivAt_id' _).div_const ta).fun_pow 2).fun_neg.exp
  rw [hder.deriv]
  ring

/-- The function tt·exp(−(tt/ta)²), to which the SiO flux is proportional, has the time derivative (1 − 2·tt²/ta²)·exp(−(tt/ta)²). -/
theorem sio_flux_profile_derivative (tt ta : ℝ) (htt : 0 < tt) (hta : 0 < ta) :
    deriv (fun tt ↦ tt * exp (-(tt / ta) ^ 2)) tt = (1 - 2 * tt ^ 2 / ta ^ 2) * exp (-(tt / ta) ^ 2) := by
  have hder : HasDerivAt (fun tt ↦ tt * exp (-(tt / ta) ^ 2)) _ tt :=
    (hasDerivAt_id' _).fun_mul (((hasDerivAt_id' _).div_const ta).fun_pow 2).fun_neg.exp
  rw [hder.deriv]
  ring

end RemovalOfAnOxideFilmFrom
